import Mathlib

/-!
# Worst-case oxide loss in a nitride spacer strip: doubling the overetch or a spread

A nitride spacer on oxide is etched along its normal in a wet bath. Its local thickness lies within T1(1 ± d1) and its local etch rate, constant in time, within R(1 ± e1), in any combination. Once uncovered, the oxide etches at the uniform rate R/S1, with S1 the selectivity, and is never etched through. The timer is set to (1 + o1) times the latest clearing time, o1 being the fractional overetch.

In units of T1/R, the etch time is a1 = (1 + o1)(1 + d1)/(1 − e1) and the earliest clearing time is b1 = (1 − d1)/(1 + e1). The worst-case oxide thickness lost is taken as Ls = (T1/S1)(a1 − b1). The theorems are algebraic identities for the change in this expression when one parameter doubles and the timer is reset. They assume positive T1, S1, d1, e1, o1, and e1 ≠ 1.
-/

open Real

namespace WorstCaseOxideLossInA

/-- Doubling the overetch o1 changes the worst-case oxide loss by (T1/S1)·o1·(1 + d1)/(1 − e1). -/
theorem oxide_loss_change_on_doubling_overetch (T1 S1 d1 e1 o1 a1 b1 Ls : ℝ) (hT1 : 0 < T1) (hS1 : 0 < S1) (hd1 : 0 < d1) (he1 : 0 < e1)
    (ho1 : 0 < o1) (hne : 1 - e1 ≠ 0) (ea1 : a1 = (1 + o1) * (1 + d1) / (1 - e1))
    (eb1 : b1 = (1 - d1) / (1 + e1)) (eLs : Ls = T1 / S1 * (a1 - b1)) :
    T1 / S1 * ((1 + 2 * o1) * (1 + d1) / (1 - e1) - (1 - d1) / (1 + e1)) - Ls = T1 / S1 * o1 * (1 + d1) / (1 - e1) := by
  subst eLs eb1 ea1
  ring

/-- Doubling the relative thickness spread d1, with the timer reset, changes the worst-case oxide loss by (T1/S1)·d1·[(1 + o1)/(1 − e1) + 1/(1 + e1)]. -/
theorem oxide_loss_change_on_doubling_thickness_spread (T1 S1 d1 e1 o1 a1 b1 Ls : ℝ) (hT1 : 0 < T1) (hS1 : 0 < S1) (hd1 : 0 < d1) (he1 : 0 < e1)
    (ho1 : 0 < o1) (hne : 1 - e1 ≠ 0) (ea1 : a1 = (1 + o1) * (1 + d1) / (1 - e1))
    (eb1 : b1 = (1 - d1) / (1 + e1)) (eLs : Ls = T1 / S1 * (a1 - b1)) :
    T1 / S1 * ((1 + o1) * (1 + 2 * d1) / (1 - e1) - (1 - 2 * d1) / (1 + e1)) - Ls = T1 / S1 * d1 * ((1 + o1) / (1 - e1) + 1 / (1 + e1)) := by
  subst eLs eb1 ea1
  ring

/-- For e1 ≠ 1/2, doubling the relative etch-rate spread e1, with the timer reset, changes the worst-case oxide loss by (T1/S1)·e1·[a1/(1 − 2·e1) + b1/(1 + 2·e1)], where a1 and b1 are the values before doubling. -/
theorem oxide_loss_change_on_doubling_rate_spread (T1 S1 d1 e1 o1 a1 b1 Ls : ℝ) (hT1 : 0 < T1) (hS1 : 0 < S1) (hd1 : 0 < d1) (he1 : 0 < e1)
    (ho1 : 0 < o1) (hne : 1 - e1 ≠ 0) (hne1 : 1 - 2 * e1 ≠ 0)
    (ea1 : a1 = (1 + o1) * (1 + d1) / (1 - e1)) (eb1 : b1 = (1 - d1) / (1 + e1))
    (eLs : Ls = T1 / S1 * (a1 - b1)) :
    T1 / S1 * ((1 + o1) * (1 + d1) / (1 - 2 * e1) - (1 - d1) / (1 + 2 * e1)) - Ls = T1 / S1 * e1 * (a1 / (1 - 2 * e1) + b1 / (1 + 2 * e1)) := by
  subst eLs eb1 ea1
  field_simp
  ring

end WorstCaseOxideLossInA
